import Mathlib

/-!
# Free-molecular heat transfer across a gas-filled gap: heat-capacity and accommodation factors

A gas fills the narrow gap between a wafer and its chuck, and its molecules cross without colliding. The gas has a constant heat-capacity ratio g. Both faces have the same energy accommodation coefficient s, which applies to translational and internal energy alike. Molecules leaving a face in equilibrium at temperature T carry a mean translational energy 2k_B·T, where k_B is Boltzmann's constant, and the internal heat capacity per molecule is k_B·[1/(g − 1) − 3/2]. In the steady state, for a small temperature difference, this model gives the heat-transfer coefficient h = s/(2 − s) · (g + 1)/(2(g − 1)) · p·√(k_B/(2πmT)), with pressure p, molecular mass m and mean temperature T. The theorems concern the factors containing g and s; log is the natural logarithm.
-/

open Real

namespace FreeMolecularHeatTransferAcrossA

/-- For g > 0 and g ≠ 1, the translational term 2 and the internal term 1/(g − 1) − 3/2 add up to (g + 1)/(2(g − 1)). This sum is the energy carried per crossing molecule per kelvin, in units of k_B. -/
theorem translational_plus_internal_energy_factor (g : ℝ) (hg : 0 < g) (hne : g - 1 ≠ 0) (hne1 : 2 * (g - 1) ≠ 0) :
    2 + 1 / (g - 1) - 3 / 2 = (g + 1) / (2 * (g - 1)) := by
  field_simp
  ring

/-- For s > 0 and s ≠ 2, s times the derivative of log(s/(2 − s)) with respect to s equals 2/(2 − s). This is the relative response of the accommodation factor s/(2 − s) to a small relative change in s. -/
theorem logarithmic_sensitivity_of_accommodation_factor (s : ℝ) (hs : 0 < s) (hne : 2 - s ≠ 0) :
    s * deriv (fun s ↦ log (s / (2 - s))) s = 2 / (2 - s) := by
  have hder : HasDerivAt (fun s ↦ log (s / (2 - s))) _ s :=
    ((hasDerivAt_id' _).fun_div ((hasDerivAt_id' _).const_sub 2) hne).log (by positivity)
  rw [hder.deriv]
  field_simp
  ring

end FreeMolecularHeatTransferAcrossA
